import Mathlib

/-!
# Plateau vapour concentration between a boron source and a silicon wafer

A flat boron source faces a silicon wafer across a gap of width g, which the vapour crosses by diffusion with constant diffusivity D. The state is steady and isothermal, without gas flow in the gap, and only the plateau far from the wafer edge is considered. At a local vapour concentration c, the source emits the net flux p·(cq − c) and the silicon takes up the flux w·c. Thus p is the exchange velocity of the source, w is the uptake velocity of the silicon, and cq is the concentration at which the source has no net emission. The first theorem takes the concentration as uniform across the gap; the second includes the diffusion resistance g/D.
-/

open Real

namespace PlateauVapourConcentrationBetweenABoron

/-- For a concentration uniform across the gap, the plateau value p·cq/(p + w) has the logarithmic sensitivity w/(p + w) to the source exchange velocity p. -/
theorem plateau_concentration_log_sensitivity_to_source_velocity (p w cq : ℝ) (hp : 0 < p) (hw : 0 < w) (hcq : 0 < cq) :
    deriv (fun p ↦ log (p * cq / (p + w))) p * p = w / (p + w) := by
  have hder : HasDerivAt (fun p ↦ log (p * cq / (p + w))) _ p :=
    (((hasDerivAt_id' _).mul_const cq).fun_div ((hasDerivAt_id' _).add_const w) (by positivity)).log (by positivity)
  rw [hder.deriv]
  field_simp
  ring

/-- The flux driven by cq through the series resistances 1/p, g/D and 1/w, divided by the uptake velocity w, gives the vapour concentration at the silicon face. It equals p·cq/(p + w + p·w·g/D). -/
theorem silicon_face_concentration_from_series_resistances (D g p w cq : ℝ) (hD : 0 < D) (hg : 0 < g) (hp : 0 < p) (hw : 0 < w) (hcq : 0 < cq) :
    cq / (1 / p + g / D + 1 / w) / w = p * cq / (p + w + p * w * g / D) := by
  field_simp
  ring

end PlateauVapourConcentrationBetweenABoron
